import Mathlib

/-!
# Recombination through dangling bonds with three charge states

Electrons and holes (interface densities xn, xp; common thermal velocity xv) recombine at non-interacting dangling bonds of charge +q, 0 or −q. Capture cross-sections are xa (electron, positive defect), xb (hole, neutral), xc (electron, neutral) and xd (hole, negative). Neglecting emission, rhp and rhm are the steady population ratios positive/neutral and negative/neutral, tau0 is the neutral state's mean lifetime, Ucap the recombination rate per defect, and Uind that of one independent donor (+/0) plus one acceptor (0/−).

For the +/0 transition, electron and hole emission rates are xv·xa·y1 and xv·xb·z1; detailed balance gives y1·z1 = yi², with intrinsic density yi. de1 is hole emission over electron capture; de2 is electron emission over hole capture.

At high injection (equal bulk densities, flat quasi-Fermi levels), rhp, rhm become sP, sM; w is the interface potential relative to the bulk, in units kT/q; xA = xb/xa, xB = xc/xd.
-/

open Real

namespace RecombinationThroughDanglingBondsWithThree

/-- Without emission, the mean cycle time is the wait in the neutral state plus the waits in the positive and negative states, each weighted by the probability of that route. Its inverse equals the recombination rate per defect, Ucap. -/
theorem inverse_mean_cycle_time_eq_capture_limited_rate (xn xp xa xb xc xd xv rhm rhp Ucap tau0 : ℝ) (hxn : 0 < xn) (hxp : 0 < xp) (hxa : 0 < xa)
    (hxb : 0 < xb) (hxc : 0 < xc) (hxd : 0 < xd) (hxv : 0 < xv)
    (erhm : rhm = xn * xc / (xp * xd)) (erhp : rhp = xp * xb / (xn * xa))
    (eUcap : Ucap = xv * (xn * xc + xp * xb) / (1 + rhp + rhm))
    (etau0 : tau0 = 1 / (xv * (xn * xc + xp * xb))) :
    1 / (tau0 + xv * xb * xp * tau0 / (xv * xa * xn) + xv * xc * xn * tau0 / (xv * xd * xp)) = Ucap := by
  subst etau0 eUcap erhp erhm
  field_simp

/-- The product of the two emission-to-capture ratios of the +/0 transition equals the squared intrinsic density divided by the product of the electron and hole densities. -/
theorem product_of_emission_to_capture_ratios (xn xp xa xb y1 yi z1 de1 de2 : ℝ) (hxn : 0 < xn) (hxp : 0 < xp) (hxa : 0 < xa)
    (hxb : 0 < xb) (hy1 : 0 < y1) (hyi : 0 < yi) (ez1 : z1 = yi ^ 2 / y1)
    (ede1 : de1 = xb * z1 / (xa * xn)) (ede2 : de2 = xa * y1 / (xb * xp)) :
    de1 * de2 = yi ^ 2 / (xn * xp) := by
  subst ede2 ede1 ez1
  field_simp

/-- Without emission, the rate Uind of an independent donor and acceptor, counted as hole captures at the neutral donor plus electron captures at the neutral acceptor, equals xv·xn·xp times the sum of xa·xb/(xa·xn + xb·xp) for the donor and xc·xd/(xc·xn + xd·xp) for the acceptor. -/
theorem independent_levels_rate_in_symmetric_form (xn xp xa xb xc xd xv rhm rhp Uind : ℝ) (hxn : 0 < xn) (hxp : 0 < xp) (hxa : 0 < xa)
    (hxb : 0 < xb) (hxc : 0 < xc) (hxd : 0 < xd) (hxv : 0 < xv)
    (erhm : rhm = xn * xc / (xp * xd)) (erhp : rhp = xp * xb / (xn * xa))
    (eUind : Uind = xv * (xp * xb / (1 + rhp) + xn * xc / (1 + rhm))) :
    xv * xn * xp * (xa * xb / (xa * xn + xb * xp) + xc * xd / (xc * xn + xd * xp)) = Uind := by
  subst eUind erhp erhm
  field_simp
  ring

/-- Without emission, the rate of an independent donor and acceptor minus that of one three-state defect with the same cross-sections equals xv·[xp·xb·rhm/(1 + rhp) + xn·xc·rhp/(1 + rhm)] times the defect's probability of being neutral, 1/(1 + rhp + rhm). -/
theorem independent_levels_rate_minus_three_state_rate (xn xp xa xb xc xd xv rhm rhp Ucap Uind : ℝ) (hxn : 0 < xn) (hxp : 0 < xp) (hxa : 0 < xa)
    (hxb : 0 < xb) (hxc : 0 < xc) (hxd : 0 < xd) (hxv : 0 < xv)
    (erhm : rhm = xn * xc / (xp * xd)) (erhp : rhp = xp * xb / (xn * xa))
    (eUcap : Ucap = xv * (xn * xc + xp * xb) / (1 + rhp + rhm))
    (eUind : Uind = xv * (xp * xb / (1 + rhp) + xn * xc / (1 + rhm))) :
    Uind - Ucap = xv * (xp * xb * rhm / (1 + rhp) + xn * xc * rhp / (1 + rhm)) / (1 + rhp + rhm) := by
  subst eUind eUcap erhp erhm
  field_simp
  ring

/-- At high injection and without emission, the mean charge of a defect in units of q is (sP − sM)/(1 + sP + sM), with sP = xA·exp(−2w) and sM = xB·exp(2w). Its derivative with respect to the reduced interface potential w is −2(sP + sM + 4·sP·sM)/(1 + sP + sM)². -/
theorem derivative_of_mean_defect_charge_wrt_interface_potential (xA xB w sM sP : ℝ) (hxA : 0 < xA) (hxB : 0 < xB) (esM : sM = xB * exp (2 * w))
    (esP : sP = xA * exp ((-2) * w)) :
    deriv (fun w ↦ (xA * exp ((-2) * w) - xB * exp (2 * w)) / (1 + xA * exp ((-2) * w) + xB * exp (2 * w))) w = (-2) * (sP + sM + 4 * sP * sM) / (1 + sP + sM) ^ 2 := by
  subst esP esM
  have hder : HasDerivAt (fun w ↦ (xA * exp ((-2) * w) - xB * exp (2 * w)) / (1 + xA * exp ((-2) * w) + xB * exp (2 * w))) _ w :=
    ((((hasDerivAt_id' _).const_mul (-2)).exp.const_mul xA).fun_sub (((hasDerivAt_id' _).const_mul 2).exp.const_mul xB)).fun_div (((((hasDerivAt_id' _).const_mul (-2)).exp.const_mul xA).const_add 1).fun_add (((hasDerivAt_id' _).const_mul 2).exp.const_mul xB)) (by positivity)
  rw [hder.deriv]
  ring

end RecombinationThroughDanglingBondsWithThree
